import Mathlib

/-!
# Rydberg constant and charge radius from the 1S–2S and 2S–4P transitions

Hydrogen's levels, divided by h, are taken as −Rs/n² + Ls/n³ (second term for S states only) plus known remainders. Rs = al²·mr·cc²/(4π·hb) is the reduced-mass Rydberg frequency; Ls = Cs·r² is the 1S finite-size shift, with coefficient Cs and root-mean-square charge radius r. Here al is the fine-structure constant, mr the reduced mass, cc the speed of light, hb = ħ, Zn the nuclear charge number and nn the principal quantum number n.

With remainders subtracted, hydrogen's 1S–2S and 2S–4P frequencies are Y1 = 3Rs/4−7Ls/8 and Y2 = 3Rs/16−Ls/8, so Rs = 16(7Y2−Y1)/9 and Ls = 8(4Y2−Y1)/3. Y1 and Y2 have independent errors with standard deviations s1 and s2. Deuterium's corresponding 1S–2S frequency is YD = (3/4)·et·Rs−(7/8)·et³·Cs·Pd, where et is the deuterium-to-hydrogen reduced-mass ratio. Pp and Pd are the squared proton and deuteron charge radii.
-/

open Real

namespace RydbergConstantAndChargeRadiusFrom

/-- The integrated finite-size perturbation per unit r², (2π/3)·Zn·al·hb·cc, times the S-state density at the origin, 1/(π·nn³·a³) with a = hb/(Zn·al·mr·cc), equals (2/3)(Zn·al)⁴·mr³·cc⁴/(hb²·nn³). -/
theorem s_level_size_shift_per_squared_radius (al mr cc hb Zn nn : ℝ) (hal : 0 < al) (hmr : 0 < mr) (hcc : 0 < cc) (hhb : 0 < hb)
    (hZn : 0 < Zn) (hnn : 0 < nn) :
    2 * π / 3 * Zn * al * hb * cc / (π * nn ^ 3 * (hb / (Zn * al * mr * cc)) ^ 3) = 2 / 3 * (Zn * al) ^ 4 * mr ^ 3 * cc ^ 4 / (hb ^ 2 * nn ^ 3) := by
  field_simp

/-- The finite-size coefficient for nuclear charge number 1, Cs = (2/3)·al⁴·mr³·cc⁴/(hb²·h) with h = 2π·hb, equals 64π²·Rs³/(3·al²·cc²), where Rs = al²·mr·cc²/(4π·hb). -/
theorem size_coefficient_in_terms_of_rydberg_frequency (al mr cc hb : ℝ) (hal : 0 < al) (hmr : 0 < mr) (hcc : 0 < cc) (hhb : 0 < hb) :
    2 / 3 * al ^ 4 * mr ^ 3 * cc ^ 4 / (hb ^ 2 * 2 * π * hb) = 64 * π ^ 2 * (al ^ 2 * mr * cc ^ 2 / (4 * π * hb)) ^ 3 / (3 * al ^ 2 * cc ^ 2) := by
  field_simp
  ring

/-- At fixed 1S–2S frequency Y1, the line Rs = (4/3)(Y1 + 7Ls/8) has slope dRs/dLs = 7/6. -/
theorem slope_of_1s_2s_constraint (Y1 Ls : ℝ) (hY1 : 0 < Y1) (hLs : 0 < Ls) :
    deriv (fun Ls ↦ 4 / 3 * (Y1 + 7 * Ls / 8)) Ls = 7 / 6 := by
  have hder : HasDerivAt (fun Ls ↦ 4 / 3 * (Y1 + 7 * Ls / 8)) _ Ls :=
    ((((hasDerivAt_id' _).const_mul 7).div_const 8).const_add Y1).const_mul (4 / 3)
  rw [hder.deriv]
  ring

/-- Along the line Rs = (4/3)(Y1 + 7Ls/8) of fixed Y1, the quantity Ls/Rs³, which is proportional to the squared charge radius, has derivative (1 − 7Ls/(2Rs))/Rs³ with respect to Ls. -/
theorem squared_radius_variation_along_1s_2s_constraint (Y1 Ls : ℝ) (hY1 : 0 < Y1) (hLs : 0 < Ls) :
    deriv (fun Ls ↦ Ls / (4 / 3 * (Y1 + 7 * Ls / 8)) ^ 3) Ls = (1 - 7 * Ls / (2 * (4 / 3) * (Y1 + 7 * Ls / 8))) / (4 / 3 * (Y1 + 7 * Ls / 8)) ^ 3 := by
  have hder : HasDerivAt (fun Ls ↦ Ls / (4 / 3 * (Y1 + 7 * Ls / 8)) ^ 3) _ Ls :=
    (hasDerivAt_id' _).fun_div ((((((hasDerivAt_id' _).const_mul 7).div_const 8).const_add Y1).const_mul (4 / 3)).fun_pow 3) (by positivity)
  rw [hder.deriv]
  field_simp
  ring

/-- At fixed 2S–4P frequency Y2, the line Rs = (16/3)(Y2 + Ls/8) has slope dRs/dLs = 2/3. -/
theorem slope_of_2s_4p_constraint (Y2 Ls : ℝ) (hY2 : 0 < Y2) (hLs : 0 < Ls) :
    deriv (fun Ls ↦ 16 / 3 * (Y2 + Ls / 8)) Ls = 2 / 3 := by
  have hder : HasDerivAt (fun Ls ↦ 16 / 3 * (Y2 + Ls / 8)) _ Ls :=
    (((hasDerivAt_id' _).div_const 8).const_add Y2).const_mul (16 / 3)
  rw [hder.deriv]
  ring

/-- Given the variances (16/9)²(s1² + 49s2²) of Rs and (8/3)²(s1² + 16s2²) of Ls and their covariance (128/27)(s1² + 28s2²), the correlation coefficient κ satisfies 1 − κ² = 9·s1²·s2²/((s1² + 49s2²)(s1² + 16s2²)). -/
theorem correlation_of_rydberg_frequency_and_size_shift (s1 s2 : ℝ) (hs1 : 0 < s1) (hs2 : 0 < s2) :
    1 - (128 / 27 * (s1 ^ 2 + 28 * s2 ^ 2)) ^ 2 / ((16 / 9) ^ 2 * (s1 ^ 2 + 49 * s2 ^ 2) * (8 / 3) ^ 2 * (s1 ^ 2 + 16 * s2 ^ 2)) = 9 * s1 ^ 2 * s2 ^ 2 / ((s1 ^ 2 + 49 * s2 ^ 2) * (s1 ^ 2 + 16 * s2 ^ 2)) := by
  field_simp
  ring

/-- Let s = YD − Y1 − (3/4)(et − 1)·Rs be the size part of the hydrogen–deuterium 1S–2S isotope shift, with both frequencies given by the level formula. Then −8s/(7·et³·Cs) − (1 − 1/et³)·Pp equals the difference of squared radii Pd − Pp. -/
theorem squared_radius_difference_from_isotope_shift (et Cs Rs Pp Pd : ℝ) (het : 0 < et) (hCs : 0 < Cs) (hRs : 0 < Rs) (hPp : 0 < Pp)
    (hPd : 0 < Pd) :
    (-8) * (3 / 4 * et * Rs - 7 / 8 * et ^ 3 * Cs * Pd - (3 / 4 * Rs - 7 / 8 * Cs * Pp) - 3 / 4 * (et - 1) * Rs) / (7 * et ^ 3 * Cs) - (1 - 1 / et ^ 3) * Pp = Pd - Pp := by
  field_simp
  ring

/-- With Y1, YD, et and Cs held fixed, the derivative of the extracted difference Pd − Pp with respect to the 2S–4P frequency Y2 is −(1 − 1/et²) times that of the extracted squared proton radius Pp = 8(4Y2 − Y1)/(3Cs). -/
theorem sensitivity_of_squared_radius_difference_to_2s_4p_frequency (Y1 Y2 YD et Cs : ℝ) (hY1 : 0 < Y1) (hY2 : 0 < Y2) (hYD : 0 < YD) (het : 0 < et)
    (hCs : 0 < Cs) :
    deriv (fun Y2 ↦ (-8) * (YD - Y1 - 3 / 4 * (et - 1) * (16 / 9) * (7 * Y2 - Y1)) / (7 * et ^ 3 * Cs) - (1 - 1 / et ^ 3) * (8 / 3) * (4 * Y2 - Y1) / Cs) Y2 = (-(1 - 1 / et ^ 2)) * deriv (fun Y2 ↦ 8 / 3 * (4 * Y2 - Y1) / Cs) Y2 := by
  have hder1 : HasDerivAt (fun Y2 ↦ (-8) * (YD - Y1 - 3 / 4 * (et - 1) * (16 / 9) * (7 * Y2 - Y1)) / (7 * et ^ 3 * Cs) - (1 - 1 / et ^ 3) * (8 / 3) * (4 * Y2 - Y1) / Cs) _ Y2 :=
    (((((((hasDerivAt_id' _).const_mul 7).sub_const Y1).const_mul (3 / 4 * (et - 1) * (16 / 9))).const_sub (YD - Y1)).const_mul (-8)).div_const (7 * et ^ 3 * Cs)).fun_sub (((((hasDerivAt_id' _).const_mul 4).sub_const Y1).const_mul ((1 - 1 / et ^ 3) * (8 / 3))).div_const Cs)
  have hder2 : HasDerivAt (fun Y2 ↦ 8 / 3 * (4 * Y2 - Y1) / Cs) _ Y2 :=
    ((((hasDerivAt_id' _).const_mul 4).sub_const Y1).const_mul (8 / 3)).div_const Cs
  rw [hder1.deriv, hder2.deriv]
  field_simp
  ring

end RydbergConstantAndChargeRadiusFrom
